import Mathlib

/-!
# Drift–diffusion, capacitance and band-bending identities for an accumulation-mode fin

A gated n-type fin with uniform donor density N carries current along y. Its non-degenerate electrons have density n = N·exp(u), where u = (ψ − V)/k, ψ is the electrostatic potential, V the electron quasi-Fermi potential and k the thermal voltage. For a gradual channel, Poisson's equation across the fin reads u″ = exp(u) − 1, in Debye-length units, with first integral (u′)²/2 = f(u) − f(z), where f(u) = exp(u) − 1 − u. Here z is u at the fin centre, positive in accumulation, and s = u − z.

Cx and Cq are the oxide and half-fin capacitances per wall area. In the series-capacitance theorem, x is the excess electron charge per wall area. In the tanh theorem, x is the half-width divided by the Debye length; near flat band, w = ∂u/∂z equals cosh x at the wall.
-/

open Real

namespace DriftDiffusionCapacitanceAndBandBending

/-- For the particular profiles ψ = sin y and V = y², with y > 0 and k > 0, the drift term −(n/N)·dψ/dy and the diffusion term k·d(n/N)/dy add up to −(n/N)·dV/dy. -/
theorem drift_plus_diffusion_eq_quasi_fermi_gradient_for_sample_potentials (y k : ℝ) (hy : 0 < y) (hk : 0 < k) :
    (-exp ((sin y - y ^ 2) / k)) * deriv (fun y ↦ sin y) y + k * deriv (fun y ↦ exp ((sin y - y ^ 2) / k)) y = (-exp ((sin y - y ^ 2) / k)) * deriv (fun y ↦ y ^ 2) y := by
  have hder1 : HasDerivAt (fun y ↦ sin y) _ y :=
    (hasDerivAt_id' _).sin
  have hder2 : HasDerivAt (fun y ↦ exp ((sin y - y ^ 2) / k)) _ y :=
    (((hasDerivAt_id' _).sin.fun_sub ((hasDerivAt_id' _).fun_pow 2)).div_const k).exp
  have hder3 : HasDerivAt (fun y ↦ y ^ 2) _ y :=
    (hasDerivAt_id' _).fun_pow 2
  rw [hder1.deriv, hder2.deriv, hder3.deriv]
  field_simp
  ring

/-- For constant positive capacitances Cx and Cq, the reciprocal of the derivative of the overdrive x/Cq + x/Cx with respect to the charge x is the series capacitance Cx·Cq/(Cx + Cq). -/
theorem charge_slope_eq_series_capacitance (x Cx Cq : ℝ) (hx : 0 < x) (hCx : 0 < Cx) (hCq : 0 < Cq)
    (hne : deriv (fun x ↦ x / Cq + x / Cx) x ≠ 0) :
    1 / deriv (fun x ↦ x / Cq + x / Cx) x = Cx * Cq / (Cx + Cq) := by
  have hder : HasDerivAt (fun x ↦ x / Cq + x / Cx) _ x :=
    ((hasDerivAt_id' _).div_const Cq).fun_add ((hasDerivAt_id' _).div_const Cx)
  rw [hder.deriv]
  field_simp

/-- When the scaled band bending rises by s > 0 above its centre value z > 0, the difference f(z + s) − f(z) in the first integral equals exp(z)·(exp(s) − 1) − s. -/
theorem first_integral_difference_in_terms_of_rise_from_centre (s z : ℝ) (hs : 0 < s) (hz : 0 < z) :
    exp (z + s) - 1 - (z + s) - (exp z - 1 - z) = exp z * (exp s - 1) - s := by
  simp only [Real.exp_add, Real.exp_sub, Real.exp_neg]
  field_simp
  ring

/-- The expression exp(z)·(exp(s) − 1) − s for f(z + s) − f(z), minus the product (exp(z) − 1)·(exp(s) − 1), equals exp(s) − 1 − s. -/
theorem first_integral_difference_minus_product_eq_exp_remainder (s z : ℝ) (hs : 0 < s) (hz : 0 < z) :
    exp z * (exp s - 1) - s - (exp z - 1) * (exp s - 1) = exp s - 1 - s := by
  ring

/-- For the flat-band response w = cosh x, the ratio w′/w at the scaled half-width x > 0 equals tanh x. -/
theorem flat_band_log_derivative_eq_tanh (x : ℝ) (hx : 0 < x) :
    deriv (fun x ↦ cosh x) x / cosh x = tanh x := by
  have hder : HasDerivAt (fun x ↦ cosh x) _ x :=
    (hasDerivAt_id' _).cosh
  rw [hder.deriv]
  rw [Real.tanh_eq_sinh_div_cosh]
  field_simp

end DriftDiffusionCapacitanceAndBandBending
